import Mathlib

/-!
# Impact ionisation and body effect in a saturated MOSFET

In a saturated silicon MOSFET, channel carriers ionise near the drain, and the substrate current forward-biases the body. Voltages, fields and currents are magnitudes. xs is the distance from the saturation point towards the drain, es the lateral field at that point, and fs the lateral field in general. ls is the square root of (silicon permittivity/oxide permittivity) · oxide thickness · junction depth. us is the drain voltage minus the saturation voltage. The ionisation coefficient per length is as1·exp(−bs/fs). ms is the substrate current divided by the channel current; for us ≫ ls·es and us/ls ≪ bs it is approximately (as1/bs)·us·exp(−ls·bs/us). ks is the body transconductance times the substrate (well) resistance. The body bias is taken to raise the channel current linearly, so the drain current divided by its value without ionisation is (1 + ms)/(1 − ks·ms).
-/

open Real

namespace ImpactIonisationAndBodyEffectIn

/-- If the potential rises above the saturation voltage as ls·es·sinh(xs/ls), its derivative with respect to xs, the lateral field, is es·cosh(xs/ls). -/
theorem lateral_field_from_sinh_potential (xs ls es : ℝ) (hxs : 0 < xs) (hls : 0 < ls) (hes : 0 < es) :
    deriv (fun xs ↦ ls * es * sinh (xs / ls)) xs = es * cosh (xs / ls) := by
  have hder : HasDerivAt (fun xs ↦ ls * es * sinh (xs / ls)) _ xs :=
    ((hasDerivAt_id' _).div_const ls).sinh.const_mul (ls * es)
  rw [hder.deriv]
  field_simp

/-- The derivative of (fs/bs)·exp(−bs/fs) with respect to the field fs is the high-field ionisation integrand exp(−bs/fs)/fs times 1 + fs/bs. -/
theorem deriv_of_approximate_ionisation_integral (bs fs : ℝ) (hbs : 0 < bs) (hfs : 0 < fs) :
    deriv (fun fs ↦ fs / bs * exp ((-bs) / fs)) fs = (1 + fs / bs) * exp ((-bs) / fs) / fs := by
  have hder : HasDerivAt (fun fs ↦ fs / bs * exp ((-bs) / fs)) _ fs :=
    ((hasDerivAt_id' _).div_const bs).fun_mul ((hasDerivAt_const _ (-bs)).fun_div (hasDerivAt_id' _) (by positivity)).exp
  rw [hder.deriv]
  field_simp
  ring

/-- The derivative of the relative drain current (1 + ms)/(1 − ks·ms) with respect to ms, taken at ms = 0, is 1 + ks. -/
theorem drain_current_first_order_in_ionisation (ks : ℝ) (hks : 0 < ks) (hne : 1 - ks * 0 ≠ 0) :
    deriv (fun ms ↦ (1 + ms) / (1 - ks * ms)) 0 = 1 + ks := by
  have hder : HasDerivAt (fun ms ↦ (1 + ms) / (1 - ks * ms)) _ 0 :=
    ((hasDerivAt_id' _).const_add 1).fun_div (((hasDerivAt_id' _).const_mul ks).const_sub 1) (by positivity)
  rw [hder.deriv]
  ring

/-- The derivative of the approximate current ratio (as1/bs)·us·exp(−ls·bs/us) with respect to us is that ratio times 1/us + ls·bs/us². -/
theorem deriv_of_substrate_current_ratio_wrt_voltage (ls us as1 bs : ℝ) (hls : 0 < ls) (hus : 0 < us) (has1 : 0 < as1) (hbs : 0 < bs) :
    deriv (fun us ↦ as1 / bs * us * exp ((-ls) * bs / us)) us = as1 / bs * us * exp ((-ls) * bs / us) * (1 / us + ls * bs / us ^ 2) := by
  have hder : HasDerivAt (fun us ↦ as1 / bs * us * exp ((-ls) * bs / us)) _ us :=
    ((hasDerivAt_id' _).const_mul (as1 / bs)).fun_mul ((hasDerivAt_const _ ((-ls) * bs)).fun_div (hasDerivAt_id' _) (by positivity)).exp
  rw [hder.deriv]
  field_simp
  ring

end ImpactIonisationAndBodyEffectIn
